import Mathlib

/-!
# Inverse correlation length of the critical Ising model on a cylinder: the two leading terms

The critical square-lattice Ising model with equal couplings is wrapped on an infinitely long cylinder with a circumference of L sites. In the Onsager–Kaufman solution, the inverse correlation length along the axis, 1/ξ, is half the difference Σγ((r+½)t) − Σγ(rt). Here r runs from 0 to L−1, t = 2π/L is the spacing of the mode momenta, and γ(q) = 2 arsinh(sin(q/2)) is the energy of the mode with momentum q.

For large L, both sums are expanded by the Euler–Maclaurin formulas, and their integral terms cancel. With [f] = f(2π) − f(0), the remaining terms through order t³ are −(t/24)[γ′] + (7t³/5760)[γ‴] for the half-integer sum and (t/12)[γ′] − (t³/720)[γ‴] for the integer sum. Primes denote derivatives with respect to q, and [γ′] = −2, [γ‴] = 1. The solution, these expansions and these values are taken as given.
-/

open Real

namespace InverseCorrelationLengthOfTheCritical

/-- With [γ′] = −2 and [γ‴] = 1 inserted, the Euler–Maclaurin corrections through order t³ of the half-integer sum, minus those of the integer sum, equal t/4 + t³/384. -/
theorem euler_maclaurin_corrections_difference (t : ℝ) (ht : 0 < t) :
    ((-t) / 24 - t / 12) * (-2) + (7 / 5760 + 1 / 720) * t ^ 3 = t / 4 + t ^ 3 / 384 := by
  ring

/-- At the mode spacing t = 2π/L, half of t/4 + t³/384 equals π/(4L) + π³/(96L³). This expresses the two leading terms of 1/ξ through the circumference L. -/
theorem inverse_correlation_length_terms_in_circumference (L : ℝ) (hL : 0 < L) :
    (2 * π / L / 4 + (2 * π / L) ^ 3 / 384) / 2 = π / (4 * L) + π ^ 3 / (96 * L ^ 3) := by
  ring

end InverseCorrelationLengthOfTheCritical
